import Mathlib

/-!
# Thermionic emission over a Gaussian distribution of barrier heights

A Ni/n-GaN diode is modelled as independent patches conducting by thermionic emission under forward bias V. The barrier height P, in volts, is Gaussian with mean Pm and standard deviation s. Pm and s² are assumed linear in V, with temperature-independent slopes aa and bb respectively. Tk is the absolute temperature, kq is Boltzmann's constant divided by the elementary charge, and u = kq·Tk is the thermal voltage.

Averaging over the area gives an ideality factor n with 1/n = 1 − aa + bb/(2·kq·Tk); rr denotes 1/n, and Pzs is the apparent zero-bias barrier. For current density J and Richardson constant A*, the model gives L = ln[J/(A*·Tk²·(1 − exp(−V/u)))] = (V·rr − Pzs)/u. These expressions for 1/n and L are taken as premises. L₁ and L₂ are the values of L at one temperature and biases Va and Va + Vd, so Vd is the bias step.
-/

open Real

namespace ThermionicEmissionOverAGaussianDistribution

/-- The Gaussian exponent of the barrier distribution plus the emission exponent −P/u equals the exponent of a Gaussian of the same width centred on Pm − s²/u, minus the effective barrier Pm − s²/(2u) divided by u. -/
theorem barrier_exponent_completed_square (P Pm s u : ℝ) (hP : 0 < P) (hPm : 0 < Pm) (hs : 0 < s) (hu : 0 < u) :
    (-(P - Pm) ^ 2) / (2 * s ^ 2) - P / u = (-(P - Pm + s ^ 2 / u) ^ 2) / (2 * s ^ 2) - (Pm - s ^ 2 / (2 * u)) / u := by
  field_simp
  ring

/-- Where 1 − aa + bb/(2·kq·Tk) is nonzero, its reciprocal, the ideality factor n, has the temperature derivative n²·bb/(2·kq·Tk²). -/
theorem ideality_factor_temperature_derivative (Tk kq aa bb : ℝ) (hTk : 0 < Tk) (hkq : 0 < kq) (hne : 1 - aa + bb / (2 * kq * Tk) ≠ 0) :
    deriv (fun Tk ↦ 1 / (1 - aa + bb / (2 * kq * Tk))) Tk = (1 / (1 - aa + bb / (2 * kq * Tk))) ^ 2 * bb / (2 * kq * Tk ^ 2) := by
  have hder : HasDerivAt (fun Tk ↦ 1 / (1 - aa + bb / (2 * kq * Tk))) _ Tk :=
    (hasDerivAt_const _ 1).fun_div (((hasDerivAt_const _ bb).fun_div ((hasDerivAt_id' _).const_mul (2 * kq)) (by positivity)).const_add (1 - aa)) hne
  rw [hder.deriv]
  field_simp
  ring

/-- For the model's values L₁ and L₂ at the biases Va and Va + Vd, the combination u·(L₂ − L₁)/Vd equals the inverse ideality factor rr. -/
theorem inverse_ideality_factor_from_two_biases (u Pzs rr Va Vd : ℝ) (hu : 0 < u) (hPzs : 0 < Pzs) (hrr : 0 < rr) (hVa : 0 < Va)
    (hVd : 0 < Vd) :
    u * (((Va + Vd) * rr - Pzs) / u - (Va * rr - Pzs) / u) / Vd = rr := by
  field_simp
  ring

/-- For the model's values L₁ and L₂ at the biases Va and Va + Vd, the combination u·(Va·L₂ − (Va + Vd)·L₁)/Vd equals the apparent zero-bias barrier Pzs. -/
theorem apparent_zero_bias_barrier_from_two_biases (u Pzs rr Va Vd : ℝ) (hu : 0 < u) (hPzs : 0 < Pzs) (hrr : 0 < rr) (hVa : 0 < Va)
    (hVd : 0 < Vd) :
    u * (Va * ((Va + Vd) * rr - Pzs) / u - (Va + Vd) * (Va * rr - Pzs) / u) / Vd = Pzs := by
  field_simp
  ring

end ThermionicEmissionOverAGaussianDistribution
